import Mathlib

/-!
# X-ray and EUV absorption from atomic scattering factors: cross section and iodination of a polymer film

A monochromatic plane wave with field amplitude E0, vacuum wavelength L and angular frequency W drives an atom whose response is linear and isotropic. The field is uniform across the atom. The absorptive part of the atom's scattering factor is f2, positive and dimensionless. The mean absorbed power is taken as q²·f2·E0²/(2·ms·W) and the mean intensity as e0·cc·E0²/2, where q is the elementary charge, ms the electron mass, e0 the vacuum permittivity and cc the speed of light in vacuum.

In a polymer film of independent atoms, Fs is the sum of f2 over all atoms of one repeat unit, and Ms is the unit's molar mass. Replacing one hydrogen atom of the unit by iodine adds df to Fs and dM to Ms. At fixed mass density and wavelength, the film's absorption coefficient is proportional to the ratio of summed f2 to molar mass.
-/

open Real

namespace XRayAndEuvAbsorptionFrom

/-- The mean power absorbed by the atom, divided by the mean intensity of the wave, equals twice the product of the classical electron radius, the wavelength and f2. -/
theorem absorption_cross_section_eq_two_radius_wavelength_f2 (E0 q ms e0 cc L f2 W : ℝ) (hE0 : 0 < E0) (hq : 0 < q) (hms : 0 < ms) (he0 : 0 < e0)
    (hcc : 0 < cc) (hL : 0 < L) (hf2 : 0 < f2) (eW : W = 2 * π * cc / L) :
    q ^ 2 * f2 * E0 ^ 2 / (2 * ms * W) / (e0 * cc * E0 ^ 2 / 2) = 2 * (q ^ 2 / (4 * π * e0 * ms * cc ^ 2)) * L * f2 := by
  subst eW
  field_simp
  ring

/-- When iodine replaces one hydrogen atom of the repeat unit, the ratio of summed f2 to molar mass changes by (Ms·df − Fs·dM)/(Ms·(Ms + dM)). -/
theorem change_of_f2_per_molar_mass_on_iodination (Fs Ms df dM : ℝ) (hFs : 0 < Fs) (hMs : 0 < Ms) (hdf : 0 < df) (hdM : 0 < dM) :
    (Fs + df) / (Ms + dM) - Fs / Ms = (Ms * df - Fs * dM) / (Ms * (Ms + dM)) := by
  field_simp
  ring

end XRayAndEuvAbsorptionFrom
